import Mathlib

/-!
# London dispersion attraction between two neutral atoms

Two neutral atoms A and B in spherically symmetric ground states, with nonoverlapping charge clouds, interact through nonretarded dipole–dipole coupling. In second-order perturbation theory their energy is U = −Cs/Rs⁶, where Rs is their separation and Cs is the dispersion coefficient C₆. Atomic units are used.

C₆ is a sum over pairs of excited levels of (2/3)SₘSₙ/(wm + wn). Here wm and wn are excitation energies of A and B, and Sₘ and Sₙ are squared transition dipoles from the ground state, summed over each level. The oscillator strengths are fm = (2/3)·wm·Sₘ and fn = (2/3)·wn·Sₙ.

The static polarisabilities are aA and aB. London's approximation puts each atom's dipole strength into one effective transition, of energy IA or IB, with oscillator strength aA·IA² or aB·IB². All these quantities are taken positive. The theorems verify algebra and calculus steps of this derivation.
-/

open Real

namespace LondonDispersionAttractionBetweenTwoNeutral

/-- Substituting Sₘ = 3·fm/(2·wm) and Sₙ = 3·fn/(2·wn) into the contribution (2/3)SₘSₙ/(wm + wn) of one pair of levels to C₆ gives (3/2)·fm·fn/(wm·wn·(wm + wn)). -/
theorem c6_term_in_oscillator_strengths (wm wn fm fn : ℝ) (hwm : 0 < wm) (hwn : 0 < wn) (hfm : 0 < fm) (hfn : 0 < fn) :
    2 / 3 * (3 * fm / (2 * wm)) * (3 * fn / (2 * wn)) / (wm + wn) = 3 / 2 * fm * fn / (wm * wn * (wm + wn)) := by
  field_simp

/-- For transitions of energies IA and IB with oscillator strengths aA·IA² and aB·IB², the contribution to C₆ equals London's expression (3/2)·aA·aB·IA·IB/(IA + IB). -/
theorem single_transition_term_eq_london_formula (aA aB IA IB : ℝ) (haA : 0 < aA) (haB : 0 < aB) (hIA : 0 < IA) (hIB : 0 < IB) :
    3 / 2 * (aA * IA ^ 2) * (aB * IB ^ 2) / (IA * IB * (IA + IB)) = 3 / 2 * aA * aB * IA * IB / (IA + IB) := by
  field_simp

/-- For two atoms with the same polarisability aA and the same transition energy IA, London's expression for C₆ reduces to (3/4)·aA²·IA. -/
theorem london_formula_for_like_atoms (aA IA : ℝ) (haA : 0 < aA) (hIA : 0 < IA) :
    3 / 2 * aA * aA * IA * IA / (IA + IA) = 3 / 4 * aA ^ 2 * IA := by
  field_simp
  ring

/-- The harmonic mean of two excitation energies wm and wn equals their arithmetic mean minus (wm − wn)²/(2(wm + wn)). -/
theorem harmonic_mean_eq_arithmetic_mean_sub_correction (wm wn : ℝ) (hwm : 0 < wm) (hwn : 0 < wn) :
    2 * wm * wn / (wm + wn) = (wm + wn) / 2 - (wm - wn) ^ 2 / (2 * (wm + wn)) := by
  field_simp
  ring

/-- For the energy U = −Cs/Rs⁶, the radial force −dU/dRs equals −6·Cs/Rs⁷. -/
theorem radial_force_of_inverse_sixth_power_energy (Rs Cs : ℝ) (hRs : 0 < Rs) (hCs : 0 < Cs) :
    -deriv (fun Rs ↦ (-Cs) / Rs ^ 6) Rs = (-6) * Cs / Rs ^ 7 := by
  have hder : HasDerivAt (fun Rs ↦ (-Cs) / Rs ^ 6) _ Rs :=
    (hasDerivAt_const _ (-Cs)).fun_div ((hasDerivAt_id' _).fun_pow 6) (by positivity)
  rw [hder.deriv]
  field_simp
  ring

end LondonDispersionAttractionBetweenTwoNeutral
